import Mathlib

/-!
# Sensitivity of an inferred via radius to two loop inductances

Two vias of radius a and centre spacing s join two parallel conducting planes a distance h apart and carry opposite currents. For s ≫ a the loop inductance is taken as L = (μ₀h/π) ln(s/a). It is measured at two spacings s₁ < s₃, with h and a unchanged, and the radius is inferred from the two values.

In the theorems, u is the loop inductance at s₁, v is the loop inductance at s₃, and k = ln(s₃/s₁). All three are positive, and u and v differ. The model then gives ln(a/s₁) = −k·u/(v − u), which is the function differentiated here.
-/

open Real

namespace SensitivityOfAnInferredViaRadius

/-- The derivative of the inferred ln(a/s₁) with respect to the inductance u at the smaller spacing, with v and k held fixed, is −k·v/(v − u)². -/
theorem deriv_log_radius_wrt_inductance_at_smaller_spacing (u v k : ℝ) (hu : 0 < u) (hv : 0 < v) (hk : 0 < k) (hne : v - u ≠ 0)
    (hne1 : (v - u) ^ 2 ≠ 0) :
    deriv (fun u ↦ (-k) * u / (v - u)) u = (-k) * v / (v - u) ^ 2 := by
  have hder : HasDerivAt (fun u ↦ (-k) * u / (v - u)) _ u :=
    ((hasDerivAt_id' _).const_mul (-k)).fun_div ((hasDerivAt_id' _).const_sub v) hne
  rw [hder.deriv]
  ring

/-- The derivative of the inferred ln(a/s₁) with respect to the inductance v at the larger spacing, with u and k held fixed, is k·u/(v − u)². -/
theorem deriv_log_radius_wrt_inductance_at_larger_spacing (u v k : ℝ) (hu : 0 < u) (hv : 0 < v) (hk : 0 < k) (hne : v - u ≠ 0)
    (hne1 : (v - u) ^ 2 ≠ 0) :
    deriv (fun v ↦ (-k) * u / (v - u)) v = k * u / (v - u) ^ 2 := by
  have hder : HasDerivAt (fun v ↦ (-k) * u / (v - u)) _ v :=
    (hasDerivAt_const _ ((-k) * u)).fun_div ((hasDerivAt_id' _).sub_const u) hne
  rw [hder.deriv]
  ring

end SensitivityOfAnInferredViaRadius
